import Mathlib

/-!
# Reflection recursion and evanescent decay in layered media

Light meets a stack of plane, linear, isotropic, nonmagnetic layers without gain. A stack with reflection amplitude rap for incidence from the right is extended on its right by a layer with one-way propagation factor X and then by an interface. For incidence from the left, this interface has reflection amplitude rho and transmission amplitude tau; taup = (1 − rho²)/tau is its transmission amplitude from the right. Dr = 1 − X²·rap·rho is the denominator that accounts for multiple reflections in the layer. All these quantities are taken as real.

In a purely evanescent layer of thickness d, the field u obeys u″ = κ²u with κ > 0, and x = κd. The decaying solution starts with u(0) = 1 and u′(0) = −κ, so that u(d) = cosh x − sinh x.
-/

open Real

namespace ReflectionRecursionAndEvanescentDecayIn

/-- The derivative of the extended stack's reflection amplitude from the right with respect to the earlier amplitude rap, at fixed X, rho and tau, is tau·taup·X²/Dr². -/
theorem deriv_extended_stack_reflection_wrt_previous_reflection (rap X rho tau Dr taup : ℝ) (hrap : 0 < rap) (hX : 0 < X) (hrho : 0 < rho)
    (htau : 0 < tau) (hne : 1 - X ^ 2 * rap * rho ≠ 0) (hne1 : Dr ^ 2 ≠ 0)
    (eDr : Dr = 1 - X ^ 2 * rap * rho) (etaup : taup = (1 - rho ^ 2) / tau) :
    deriv (fun rap ↦ (-rho) + tau * ((1 - rho ^ 2) / tau) * X ^ 2 * rap / (1 - X ^ 2 * rap * rho)) rap = tau * taup * X ^ 2 / Dr ^ 2 := by
  subst etaup eDr
  have hder : HasDerivAt (fun rap ↦ (-rho) + tau * ((1 - rho ^ 2) / tau) * X ^ 2 * rap / (1 - X ^ 2 * rap * rho)) _ rap :=
    (((hasDerivAt_id' _).const_mul (tau * ((1 - rho ^ 2) / tau) * X ^ 2)).fun_div ((((hasDerivAt_id' _).const_mul (X ^ 2)).mul_const rho).const_sub 1) hne).const_add (-rho)
  rw [hder.deriv]
  ring

/-- The value cosh x − sinh x of the decaying solution at the far side of the evanescent layer equals e^(−x). -/
theorem decaying_solution_eq_exp_neg (x : ℝ) (hx : 0 < x) :
    cosh x - sinh x = exp (-x) := by
  norm_num

end ReflectionRecursionAndEvanescentDecayIn
